import Mathlib

/-!
# Kinetic and Coulomb energy scales of the electron gas in a periodic cube

Electrons occupy plane waves in a periodic cube of side length Ls > 0, in Hartree atomic units. The wave vectors are 2πn/Ls, with n an integer vector. The premises are that a plane wave of wave vector k has kinetic energy |k|²/2, and that the Coulomb interaction has the Fourier coefficient 4π/(Ls³|k|²) for a nonzero wave-vector transfer k.

The symbol qs is the squared length |n|² of the integer vector of such a transfer, so that |k|² = (2π/Ls)²·qs; it is treated as a positive real number. The symbol ks = 2π²/Ls² is the coefficient of |n|² in the kinetic energy, and gs = 1/(π·Ls) is the coefficient of 1/qs in the Coulomb integral. The theorems are algebraic identities for these two coefficients.
-/

open Real

namespace KineticAndCoulombEnergyScalesOf

/-- The kinetic energy (2π/Ls)²/2 of a plane wave with |n|² = 1 equals 2π²/Ls². -/
theorem kinetic_energy_coefficient (Ls : ℝ) (hLs : 0 < Ls) :
    (2 * π / Ls) ^ 2 / 2 = 2 * π ^ 2 / Ls ^ 2 := by
  ring

/-- For a transfer with squared wave vector (2π/Ls)²·qs, the Coulomb Fourier coefficient 4π/(Ls³·(2π/Ls)²·qs) equals 1/(π·Ls) divided by qs. -/
theorem coulomb_fourier_coefficient_in_cube (Ls qs : ℝ) (hLs : 0 < Ls) (hqs : 0 < qs) :
    4 * π / (Ls ^ 3 * (2 * π / Ls) ^ 2 * qs) = 1 / (π * Ls) / qs := by
  field_simp
  ring

/-- The square of the Coulomb coefficient gs divided by the kinetic coefficient ks equals 1/(2π⁴), whatever the side length of the cube. -/
theorem coulomb_scale_squared_over_kinetic_scale (Ls gs ks : ℝ) (hLs : 0 < Ls) (egs : gs = 1 / (π * Ls)) (eks : ks = 2 * π ^ 2 / Ls ^ 2) :
    gs ^ 2 / ks = 1 / (2 * π ^ 4) := by
  subst eks egs
  field_simp

end KineticAndCoulombEnergyScalesOf
